import Mathlib

/-!
# Binding energy and radius of a shallow donor

An electron is bound to a singly charged shallow donor in a semiconductor with an isotropic, parabolic conduction band, in the effective-mass approximation. Here hb is the reduced Planck constant ħ, ms the effective mass m*, and w = e²/(4πε₀εᵣ) the strength of the Coulomb attraction screened by the static relative permittivity εᵣ. The length aS = ħ²/(m*w) is the most probable distance of the electron from the donor in the ground state, and ħ²/(2m*·aS²) is the binding energy.

The radial function is written as u = e^(−κρ) Σ cₖ ρ^(k+l+1), where ρ is the distance from the donor divided by aS, κ > 0 sets the decay, l is the angular momentum quantum number and k is the index of the series.
-/

open Real

namespace BindingEnergyAndRadiusOfA

/-- For the power ρ^(k+l+2), the factor (k+l+2)(k+l+1) from the second derivative minus the factor l(l+1) from the centrifugal term equals (k+1)(k+2l+2). -/
theorem radial_series_coefficient_factorization (l k : ℝ) :
    (k + l + 2) * (k + l + 1) - l * (l + 1) = (k + 1) * (k + 2 * l + 2) := by
  ring

/-- The binding energy of the donor times its radius equals half the screened Coulomb strength w. -/
theorem binding_energy_mul_radius_eq_half_coulomb_strength (hb ms w aS : ℝ) (hhb : 0 < hb) (hms : 0 < ms) (hw : 0 < w)
    (eaS : aS = hb ^ 2 / (ms * w)) :
    hb ^ 2 / (2 * ms * aS ^ 2) * aS = w / 2 := by
  subst eaS
  field_simp

end BindingEnergyAndRadiusOfA
